import Mathlib

/-!
# Nitrogen as a heat-absorbing diluent in the reaction of silicon with fluorine

Silicon powder and fluorine react completely, Si + 2 F₂ → SiF₄, at constant pressure in the presence of inert nitrogen. The gases mix ideally, heat capacities are constant, and no heat is lost unless stated. All start at temperature Ts; the temperature limit is Tm > Ts.

Per mole of reaction, q is the heat released at Ts (minus the reaction enthalpy), cp the heat capacity of the SiF₄ formed, cr that of the initial Si and 2 F₂, and n the moles of N₂, with molar heat capacity cd. The converted fraction is x. Surplus silicon amounts to e moles per mole of reaction, with molar heat capacity cs; w is the net heat lost per mole of reaction before completion. The nitrogen threshold nstar = (q − cp·(Tm − Ts))/(cd·(Tm − Ts)) follows from the enthalpy balance with final temperature Tm.
-/

open Real

namespace NitrogenAsAHeatAbsorbingDiluent

/-- The heat capacity of the partly converted mixture, minus x times that of the fully converted mixture, equals (1 − x) times the heat capacity of the initial mixture. Nitrogen is included in all three mixtures. -/
theorem partly_converted_heat_capacity_sub_scaled_final (cp cr cd n x : ℝ) (hcp : 0 < cp) (hcr : 0 < cr) (hcd : 0 < cd) (hn : 0 < n) (hx : 0 < x) :
    (1 - x) * cr + x * cp + n * cd - x * (cp + n * cd) = (1 - x) * (cr + n * cd) := by
  ring

/-- The derivative of the nitrogen threshold with respect to the temperature limit Tm, at fixed starting temperature, is −q/(cd·(Tm − Ts)²). -/
theorem deriv_nitrogen_threshold_wrt_temperature_limit (q cp cd Ts Tm : ℝ) (hq : 0 < q) (hcp : 0 < cp) (hcd : 0 < cd) (hTs : 0 < Ts)
    (hTm : 0 < Tm) (hne : cd * (Tm - Ts) ≠ 0) (hne1 : cd * (Tm - Ts) ^ 2 ≠ 0) :
    deriv (fun Tm ↦ (q - cp * (Tm - Ts)) / (cd * (Tm - Ts))) Tm = (-q) / (cd * (Tm - Ts) ^ 2) := by
  have hder : HasDerivAt (fun Tm ↦ (q - cp * (Tm - Ts)) / (cd * (Tm - Ts))) _ Tm :=
    ((((hasDerivAt_id' _).sub_const Ts).const_mul cp).const_sub q).fun_div (((hasDerivAt_id' _).sub_const Ts).const_mul cd) hne
  rw [hder.deriv]
  field_simp
  ring

/-- Adding the heat capacity e·cs of unreacted surplus silicon to that of the products lowers the nitrogen threshold by e·cs/cd. -/
theorem nitrogen_threshold_with_surplus_silicon (q cp cd Ts Tm e cs nstar : ℝ) (hq : 0 < q) (hcp : 0 < cp) (hcd : 0 < cd) (hTs : 0 < Ts)
    (hTm : 0 < Tm) (he : 0 < e) (hcs : 0 < cs) (hne : cd * (Tm - Ts) ≠ 0)
    (enstar : nstar = (q - cp * (Tm - Ts)) / (cd * (Tm - Ts))) :
    (q - (cp + e * cs) * (Tm - Ts)) / (cd * (Tm - Ts)) = nstar - e * cs / cd := by
  subst enstar
  grind

/-- If the heat w is lost, so that q − w remains to warm the mixture, the nitrogen threshold falls by w/(cd·(Tm − Ts)). -/
theorem nitrogen_threshold_with_heat_loss (q cp cd Ts Tm w nstar : ℝ) (hq : 0 < q) (hcp : 0 < cp) (hcd : 0 < cd) (hTs : 0 < Ts)
    (hTm : 0 < Tm) (hw : 0 < w) (hne : cd * (Tm - Ts) ≠ 0)
    (enstar : nstar = (q - cp * (Tm - Ts)) / (cd * (Tm - Ts))) :
    (q - w - cp * (Tm - Ts)) / (cd * (Tm - Ts)) = nstar - w / (cd * (Tm - Ts)) := by
  subst enstar
  ring

/-- For a supplied gas of 2 mol of F₂ and nstar mol of N₂, the fluorine mole fraction equals 2·cd·(Tm − Ts)/(q + (2·cd − cp)·(Tm − Ts)). -/
theorem fluorine_mole_fraction_at_nitrogen_threshold (q cp cd Ts Tm nstar : ℝ) (hq : 0 < q) (hcp : 0 < cp) (hcd : 0 < cd) (hTs : 0 < Ts)
    (hTm : 0 < Tm) (hne : cd * (Tm - Ts) ≠ 0) (hne1 : 2 + nstar ≠ 0)
    (hne2 : q + (2 * cd - cp) * (Tm - Ts) ≠ 0)
    (enstar : nstar = (q - cp * (Tm - Ts)) / (cd * (Tm - Ts))) :
    2 / (2 + nstar) = 2 * cd * (Tm - Ts) / (q + (2 * cd - cp) * (Tm - Ts)) := by
  subst enstar
  grind

end NitrogenAsAHeatAbsorbingDiluent
